import Mathlib

/-!
# Frequency dependence of the resistance seen through an L-section

An amplifier feeds an antenna of pure resistance R_H through a lossless matching section: one reactance lies across the antenna, and one of the opposite kind lies in series between this pair and the amplifier. At the design angular frequency ω₀ the amplifier sees a pure resistance R_L < R_H. The component values are fixed.

The variable x = ω/ω₀ is the angular frequency relative to the design value, and q = √(R_H/R_L − 1) is the ratio of R_H to the magnitude of the shunt reactance at ω₀. Both are positive. The series resistance seen by the amplifier (the real part of the impedance), divided by R_H, is taken as 1/(1 + (qx)²) for a shunt capacitor and as 1/(1 + (q/x)²) for a shunt coil.
-/

open Real

namespace FrequencyDependenceOfTheResistanceSeen

/-- With the capacitor across the antenna, the resistance seen by the amplifier, in units of R_H, has the derivative −2q²x/(1 + (qx)²)² with respect to the relative frequency x. -/
theorem deriv_relative_resistance_shunt_capacitor (q x : ℝ) (hq : 0 < q) (hx : 0 < x) :
    deriv (fun x ↦ 1 / (1 + (q * x) ^ 2)) x = (-2) * q ^ 2 * x / (1 + (q * x) ^ 2) ^ 2 := by
  have hder : HasDerivAt (fun x ↦ 1 / (1 + (q * x) ^ 2)) _ x :=
    (hasDerivAt_const _ 1).fun_div ((((hasDerivAt_id' _).const_mul q).fun_pow 2).const_add 1) (by positivity)
  rw [hder.deriv]
  ring

/-- With the coil across the antenna, the resistance seen by the amplifier, in units of R_H, has the derivative 2q²x/(x² + q²)² with respect to the relative frequency x. -/
theorem deriv_relative_resistance_shunt_coil (q x : ℝ) (hq : 0 < q) (hx : 0 < x) :
    deriv (fun x ↦ 1 / (1 + (q / x) ^ 2)) x = 2 * q ^ 2 * x / (x ^ 2 + q ^ 2) ^ 2 := by
  have hder : HasDerivAt (fun x ↦ 1 / (1 + (q / x) ^ 2)) _ x :=
    (hasDerivAt_const _ 1).fun_div ((((hasDerivAt_const _ q).fun_div (hasDerivAt_id' _) (by positivity)).fun_pow 2).const_add 1) (by positivity)
  rw [hder.deriv]
  grind

end FrequencyDependenceOfTheResistanceSeen
